import Mathlib

/-!
# Current crowding at the entrance of a solder bump pad

A copper pad of length ell and width W lies on a solder bump, at uniform temperature. A steady current I enters uniformly along the edge x = 0; none leaves through the edge x = ell. The pad is a uniform ohmic sheet of sheet resistance Rs, whose potential depends only on the distance x from the entrance. Current flows down to an equipotential through a uniform ohmic stack of specific resistance r_v (resistance times area). The transfer length is lam = √(r_v/Rs).

The theorems take as given the resulting sheet current per unit width, K(x) = (I/W) sinh((ell − x)/lam)/sinh(ell/lam). The function they differentiate with respect to x is K in units of I/W. By charge conservation, the downward current density is j = −dK/dx. The crowding ratio is the entrance density j(0) divided by the mean density I/(W·ell).
-/

open Real

namespace CurrentCrowdingAtTheEntranceOf

/-- For x > 0, minus the x-derivative of the normalized sheet current equals cosh((ell − x)/lam)/(lam·sinh(ell/lam)). Within the pad, this is the downward current density in units of I/W. -/
theorem vertical_current_density_profile (x ell lam : ℝ) (hx : 0 < x) (hell : 0 < ell) (hlam : 0 < lam) :
    -deriv (fun x ↦ sinh ((ell - x) / lam) / sinh (ell / lam)) x = cosh ((ell - x) / lam) / (lam * sinh (ell / lam)) := by
  have hder : HasDerivAt (fun x ↦ sinh ((ell - x) / lam) / sinh (ell / lam)) _ x :=
    (((hasDerivAt_id' _).const_sub ell).div_const lam).sinh.div_const (sinh (ell / lam))
  rw [hder.deriv]
  ring

/-- The crowding ratio, which is ell times minus the x-derivative of the normalized sheet current at the entrance x = 0, equals u/tanh u, where u = ell/lam is the reduced pad length. -/
theorem crowding_ratio_eq_u_coth_u (ell lam : ℝ) (hell : 0 < ell) (hlam : 0 < lam) :
    ell * (-deriv (fun x ↦ sinh ((ell - x) / lam) / sinh (ell / lam)) 0) = ell / lam / tanh (ell / lam) := by
  have hder : HasDerivAt (fun x ↦ sinh ((ell - x) / lam) / sinh (ell / lam)) _ 0 :=
    (((hasDerivAt_id' _).const_sub ell).div_const lam).sinh.div_const (sinh (ell / lam))
  rw [hder.deriv]
  simp only [Real.sinh_eq, Real.cosh_eq, Real.tanh_eq_sinh_div_cosh]
  field_simp
  ring

end CurrentCrowdingAtTheEntranceOf
